import Mathlib

/-!
# Energy loss of an electron to polar optical phonons

An electron of mass m and kinetic energy K moves in a spherical parabolic band of a polar semiconductor at zero temperature. It loses energy only by emitting longitudinal optical phonons of a single frequency ω₀, through the unscreened Fröhlich interaction, and all final states are empty. The variable u > 0 is defined by K = ħω₀ cosh² u, so K lies above the emission threshold ħω₀. The mean energy loss per unit time is e E₀ v₀ · u / cosh u, and the mean energy loss per unit path is e E₀ · u / cosh² u. Here e is the elementary charge, v₀ = √(2ħω₀/m), and E₀ = (m e ω₀ / (4π ε₀ ħ)) · (1/κ_∞ − 1/κ_s) is a characteristic field, with ε₀ the vacuum permittivity and κ_∞ and κ_s the high-frequency and static relative permittivities.
-/

open Real

namespace EnergyLossOfAnElectronTo

/-- The energy loss per unit time, in units of e E₀ v₀, has the derivative (1 − u tanh u) / cosh u with respect to u. -/
theorem deriv_energy_loss_per_time (u : ℝ) (hu : 0 < u) :
    deriv (fun u ↦ u / cosh u) u = (1 - u * tanh u) / cosh u := by
  have hder : HasDerivAt (fun u ↦ u / cosh u) _ u :=
    (hasDerivAt_id' _).fun_div (hasDerivAt_id' _).cosh (by positivity)
  rw [hder.deriv]
  rw [Real.tanh_eq_sinh_div_cosh]
  field_simp

/-- The energy loss per unit path, in units of e E₀, has the derivative (1 − 2u tanh u) / cosh² u with respect to u. -/
theorem deriv_energy_loss_per_path (u : ℝ) (hu : 0 < u) :
    deriv (fun u ↦ u / (cosh u) ^ 2) u = (1 - 2 * u * tanh u) / (cosh u) ^ 2 := by
  have hder : HasDerivAt (fun u ↦ u / (cosh u) ^ 2) _ u :=
    (hasDerivAt_id' _).fun_div ((hasDerivAt_id' _).cosh.fun_pow 2) (by positivity)
  rw [hder.deriv]
  simp only [Real.sinh_eq, Real.cosh_eq, Real.tanh_eq_sinh_div_cosh]
  field_simp
  ring

end EnergyLossOfAnElectronTo
